import Mathlib

/-!
# Contact fraction of two dished copper pads

Two identical circular copper pads of radius a face each other coaxially across a bonding plane. At radius r, each lies at depth dd + sd·q below this plane, where dd is the edge recess, sd the parabolic extra dishing, and q = 1 − r²/a² the fraction of the pad area outside r. Each pad rises uniformly by uu, leaving a gap of twice the difference between depth and rise. Contact deformation is neglected, and points with gap ≤ 0 are in contact. Between first and full contact, the contact fraction (contact area over pad area) is the value of q at which the gap vanishes. The reduced rise is xi = (uu − dd)/sd. For the more general depth dd + sd·(q + b·q(1 − q)) with |b| < 1, the contact fraction is taken as 2·xi/(1 + b + √((1 + b)² − 4b·xi)).
-/

open Real

namespace ContactFractionOfTwoDishedCopper

/-- Interpolating between the rim gap 2(dd − uu) and the centre gap 2(dd + sd − uu) with weights 1 − q and q, where q = 1 − r²/a², gives exactly the gap 2(dd + sd·q − uu) of the parabolic pads at radius r. -/
theorem two_node_interpolation_eq_parabolic_gap (r a dd sd uu : ℝ) (hr : 0 < r) (ha : 0 < a) (hdd : 0 < dd) (hsd : 0 < sd) (huu : 0 < uu) :
    (1 - (1 - r ^ 2 / a ^ 2)) * 2 * (dd - uu) + (1 - r ^ 2 / a ^ 2) * 2 * (dd + sd - uu) = 2 * (dd + sd * (1 - r ^ 2 / a ^ 2) - uu) := by
  ring

/-- For the rim gap g₀ = 2(dd − uu) and the centre gap g₁ = 2(dd + sd − uu), the ratio g₀/(g₀ − g₁) equals the reduced rise (uu − dd)/sd. -/
theorem rim_centre_gap_ratio_eq_reduced_rise (dd sd uu : ℝ) (hdd : 0 < dd) (hsd : 0 < sd) (huu : 0 < uu)
    (hne : 2 * (dd - uu) - 2 * (dd + sd - uu) ≠ 0) :
    2 * (dd - uu) / (2 * (dd - uu) - 2 * (dd + sd - uu)) = (uu - dd) / sd := by
  ring

/-- At b = 0, the parabolic profile, the contact fraction expression 2·xi/(1 + b + √((1 + b)² − 4b·xi)) equals the reduced rise xi. -/
theorem contact_fraction_formula_at_b_zero_eq_reduced_rise (xi : ℝ) (hxi : 0 < xi) (hne : 1 + 0 + √((1 + 0) ^ 2 - 4 * 0 * xi) ≠ 0) :
    2 * xi / (1 + 0 + √((1 + 0) ^ 2 - 4 * 0 * xi)) = xi := by
  norm_num

end ContactFractionOfTwoDishedCopper
